import Mathlib

/-!
# Edge time of an etched circular hole in silicon from three widths

A circular hole of diameter dd in (001) silicon is etched for time t. Its wall is assumed to stay parallel to the axis and recede along its normal at the time-independent rate R(θ) = p0 + p1 cos 4θ + p2 cos 8θ, where θ is the normal's angle from [100]. While the wall is smooth, the width between tangents is dd + 2Rt and the radius of curvature is dd/2 + St, with S = R + d²R/dθ². The widths u1, u2, u3, measured at θ = 0, π/8, π/4, determine p0, p1, p2 and hence S(π/4) = p0 + 15p1 − 63p2. Tsym = (dd/2)/(−S(π/4)) is the time of the first edge, provided S is negative and smallest at π/4. The coefficient b is the amplitude of an extra rate term b(cos 12θ − cos 4θ).
-/

open Real

namespace EdgeTimeOfAnEtchedCircular

/-- With S(π/4) expressed through the three widths and assumed nonzero, the edge time Tsym = (dd/2)/(−S(π/4)) equals dd·t/(dd + 8u1 − 32u2 + 23u3). -/
theorem edge_time_from_three_widths (t u1 u2 u3 dd Tsym : ℝ) (ht : 0 < t) (hu1 : 0 < u1) (hu2 : 0 < u2) (hu3 : 0 < u3)
    (hdd : 0 < dd)
    (hne : (-((u1 + 2 * u2 + u3) / 4 - dd + 15 * (u1 - u3) / 2 - 63 * (u1 - 2 * u2 + u3) / 4)) / (2 * t) ≠ 0)
    (hne1 : dd + 8 * u1 - 32 * u2 + 23 * u3 ≠ 0)
    (eTsym : Tsym = dd / 2 / ((-((u1 + 2 * u2 + u3) / 4 - dd + 15 * (u1 - u3) / 2 - 63 * (u1 - 2 * u2 + u3) / 4)) / (2 * t))) :
    Tsym = dd * t / (dd + 8 * u1 - 32 * u2 + 23 * u3) := by
  subst eTsym
  grind

/-- Adding b(cos 12θ − cos 4θ) to the etch rate leaves its value at θ = 0, the [100] normal, unchanged. -/
theorem extra_term_leaves_rate_at_zero_angle_unchanged (b p0 p1 p2 : ℝ) (hp0 : 0 < p0) (hp1 : 0 < p1) (hp2 : 0 < p2) :
    p0 + p1 * cos (4 * 0) + p2 * cos (8 * 0) + b * (cos (12 * 0) - cos (4 * 0)) = p0 + p1 * cos (4 * 0) + p2 * cos (8 * 0) := by
  ring

end EdgeTimeOfAnEtchedCircular
